import Mathlib

/-!
# Constraints and floppy modes in a Si-doped Ge–Te glass

In a model Ge–Te glass doped with Si, every Ge and Si atom has four bonds and every Te atom has two. An atom with r bonds contributes r/2 bond-length constraints and 2r − 3 angular constraints. Only the angles at Te can be released thermally. The fraction of fourfold atoms (Ge and Si together) is cc, and qq is the fraction of Te angles that are constrained.

At temperature u, a Te angle counts as constrained if no release event occurs during the observation time. This gives the constrained fraction exp(−L·exp(−ww/u)), where L is the attempt frequency times the observation time and ww is the activation free energy divided by the Boltzmann constant. The number of floppy modes per atom is 3 minus the number of active constraints per atom.
-/

open Real

namespace ConstraintsAndFloppyModesInA

/-- The bond-length constraints, the angular constraints at Ge and Si, and the active angular constraints at Te add up to 1 + 6 cc + (1 − cc) qq per atom. -/
theorem active_constraints_per_atom (cc qq : ℝ) (hcc : 0 < cc) (hqq : 0 < qq) :
    (4 * cc + 2 * (1 - cc)) / 2 + cc * (2 * 4 - 3) + (1 - cc) * (2 * 2 - 3) * qq = 1 + 6 * cc + (1 - cc) * qq := by
  ring

/-- The derivative of temperature times the number of floppy modes per atom, with respect to temperature at fixed composition, is the number of floppy modes per atom plus a term from the thermal release of Te angles. -/
theorem deriv_temperature_mul_floppy_modes (u L cc ww : ℝ) (hu : 0 < u) (hL : 0 < L) (hcc : 0 < cc) (hww : 0 < ww) :
    deriv (fun u ↦ u * (2 - 6 * cc - (1 - cc) * exp ((-L) * exp ((-ww) / u)))) u = 2 - 6 * cc - (1 - cc) * exp ((-L) * exp ((-ww) / u)) + (1 - cc) * exp ((-L) * exp ((-ww) / u)) * L * exp ((-ww) / u) * ww / u := by
  have hder : HasDerivAt (fun u ↦ u * (2 - 6 * cc - (1 - cc) * exp ((-L) * exp ((-ww) / u)))) _ u :=
    (hasDerivAt_id' _).fun_mul (((((hasDerivAt_const _ (-ww)).fun_div (hasDerivAt_id' _) (by positivity)).exp.const_mul (-L)).exp.const_mul (1 - cc)).const_sub (2 - 6 * cc))
  rw [hder.deriv]
  field_simp
  ring

end ConstraintsAndFloppyModesInA
